import Mathlib

/-!
# Mixed scaling fields and the coexistence diameter of a near-critical fluid

Liquid and vapour of a one-component fluid, with number densities ρl and ρg, coexist near the critical point (subscript c). Temperature, chemical potential and pressure are reduced as t = (T−Tc)/Tc, m = (μ−μc)/(kB·Tc) and p = (P−Pc)/(ρc·kB·Tc). Put q = p−m−σc·t, with σc the critical entropy per particle divided by kB. The premise is that the ordering field h₁ = m+a·t+j·q and the thermal field h₂ = t+b·m+k·q are linear mixtures. Along coexistence, h₁ = 0 and h₂ = −τ.

In the theorems, av, bv, jv, kv are the mixing coefficients a, b, j, k; cs is c = 1−a·b; kaps is κ = k−b·j; tau is τ; and tco, mco, qs are t, m, q along coexistence. Dv is the diameter shift D = (ρl+ρg)/(2ρc)−1 and Wv the half-width W = (ρl−ρg)/(2ρc), so ρl/ρc = 1+D+W and ρg/ρc = 1+D−W.
-/

open Real

namespace MixedScalingFieldsAndTheCoexistence

/-- For positive τ, a, b, j, k and q and nonzero c, if t = −(τ + κq)/c and m = −at − jq, then the thermal field t + bm + kq equals −τ. -/
theorem thermal_field_eq_neg_tau_on_coexistence_line (tau av bv jv kv qs cs kaps tco mco : ℝ) (htau : 0 < tau) (hav : 0 < av) (hbv : 0 < bv)
    (hjv : 0 < jv) (hkv : 0 < kv) (hqs : 0 < qs) (hne : cs ≠ 0) (ecs : cs = 1 - av * bv)
    (ekaps : kaps = kv - bv * jv) (etco : tco = (-(tau + kaps * qs)) / cs)
    (emco : mco = (-av) * tco - jv * qs) :
    tco + bv * mco + kv * qs = -tau := by
  subst emco etco ekaps ecs
  grind

/-- For positive D and W and nonzero denominators, the shift of the diameter in the volume per particle, (ρc/ρl + ρc/ρg)/2 − 1, equals (W² − D − D²)/((1 + D)² − W²). -/
theorem volume_diameter_from_density_diameter_and_half_width (Dv Wv : ℝ) (hDv : 0 < Dv) (hWv : 0 < Wv) (hne : 1 + Dv - Wv ≠ 0)
    (hne1 : (1 + Dv) ^ 2 - Wv ^ 2 ≠ 0) :
    (1 / (1 + Dv + Wv) + 1 / (1 + Dv - Wv)) / 2 - 1 = (Wv ^ 2 - Dv - Dv ^ 2) / ((1 + Dv) ^ 2 - Wv ^ 2) := by
  field_simp
  ring

end MixedScalingFieldsAndTheCoexistence
